import Mathlib

/-!
# Linearizing the electromigration flux along a copper strap with stress-dependent diffusivity

A copper strap of length L and cross-section a joins nodes i and j at uniform temperature T. The hydrostatic stresses there are si and sj, positive in tension. The diffusivity depends on stress σ as D·exp(bt·σ), where bt = Ω/(k_B·T) and Ω is the atomic volume. The volume of atoms carried from i to j per unit time is assumed to be

F = (2·gg/bt)·exp(bt·(si + sj)/2)·sinh(bt·(sj − si + w·uu)/2).

Here gg = D·a·Ω/(k_B·T·L), and w = Z·e·(φj − φi)/Ω is the electron-wind drive expressed as a stress, with Z the magnitude of the effective valence, e the elementary charge and φi, φj the electric potentials at the nodes. The input uu multiplies all currents. Both bt and gg are positive. All derivatives are taken at uu = 1, and the comments abbreviate

γ = gg·exp(bt·(si + sj)/2)·cosh(bt·(sj − si + w)/2).
-/

open Real

namespace LinearizingTheElectromigrationFluxAlongA

/-- At uu = 1, the derivative of the flux F with respect to the stress sj at the end node is γ + (bt/2)·F. -/
theorem flux_deriv_wrt_end_node_stress (si sj w bt gg : ℝ) (hbt : 0 < bt) (hgg : 0 < gg) :
    deriv (fun sj ↦ 2 * gg / bt * exp (bt * (si + sj) / 2) * sinh (bt * (sj - si + w) / 2)) sj = gg * exp (bt * (si + sj) / 2) * cosh (bt * (sj - si + w) / 2) + bt / 2 * (2 * gg / bt * exp (bt * (si + sj) / 2) * sinh (bt * (sj - si + w) / 2)) := by
  have hder : HasDerivAt (fun sj ↦ 2 * gg / bt * exp (bt * (si + sj) / 2) * sinh (bt * (sj - si + w) / 2)) _ sj :=
    (((((hasDerivAt_id' _).const_add si).const_mul bt).div_const 2).exp.const_mul (2 * gg / bt)).fun_mul (((((hasDerivAt_id' _).sub_const si).add_const w).const_mul bt).div_const 2).sinh
  rw [hder.deriv]
  field_simp
  ring

/-- At uu = 1, the derivative of the flux F with respect to the stress si at the start node is −γ + (bt/2)·F. -/
theorem flux_deriv_wrt_start_node_stress (si sj w bt gg : ℝ) (hbt : 0 < bt) (hgg : 0 < gg) :
    deriv (fun si ↦ 2 * gg / bt * exp (bt * (si + sj) / 2) * sinh (bt * (sj - si + w) / 2)) si = (-gg) * exp (bt * (si + sj) / 2) * cosh (bt * (sj - si + w) / 2) + bt / 2 * (2 * gg / bt * exp (bt * (si + sj) / 2) * sinh (bt * (sj - si + w) / 2)) := by
  have hder : HasDerivAt (fun si ↦ 2 * gg / bt * exp (bt * (si + sj) / 2) * sinh (bt * (sj - si + w) / 2)) _ si :=
    (((((hasDerivAt_id' _).add_const sj).const_mul bt).div_const 2).exp.const_mul (2 * gg / bt)).fun_mul (((((hasDerivAt_id' _).const_sub sj).add_const w).const_mul bt).div_const 2).sinh
  rw [hder.deriv]
  field_simp
  ring

/-- At fixed stresses, the derivative of the flux F with respect to the current factor uu, taken at uu = 1, is w·γ. -/
theorem flux_deriv_wrt_current_factor (si sj w bt gg : ℝ) (hbt : 0 < bt) (hgg : 0 < gg) :
    deriv (fun uu ↦ 2 * gg / bt * exp (bt * (si + sj) / 2) * sinh (bt * (sj - si + w * uu) / 2)) 1 = w * gg * exp (bt * (si + sj) / 2) * cosh (bt * (sj - si + w) / 2) := by
  have hder : HasDerivAt (fun uu ↦ 2 * gg / bt * exp (bt * (si + sj) / 2) * sinh (bt * (sj - si + w * uu) / 2)) _ 1 :=
    (((((hasDerivAt_id' _).const_mul w).const_add (sj - si)).const_mul bt).div_const 2).sinh.const_mul (2 * gg / bt * exp (bt * (si + sj) / 2))
  rw [hder.deriv]
  field_simp

end LinearizingTheElectromigrationFluxAlongA
